import Mathlib

/-!
# Cross section and scattering length of the one-pole N/D amplitude

Consider elastic s-wave scattering at wave number k with amplitude f = N/D. The left-hand singularity is a single pole, N = G/(k² + m²), with inverse range m > 0 and coupling G > 0. Elastic unitarity, with D → 1 at large |k| and no poles of D on the physical sheet, gives f = −(m + b)/((m + ik)(b + ik)), where b = G − m. For 0 < b < m, b is the bound-state wave number. With t = k², the cross section σ = 4π|f|² obeys σ/(4π) = (m + b)²/((t + m²)(t + b²)). The scattering length is a = 1/b + 1/m and the effective range is r = 2/G. With the dimensionless coupling w = G/m, their ratio is a/r = w²/(2(w − 1)). The theorems take these expressions as given.
-/

open Real

namespace CrossSectionAndScatteringLengthOf

/-- For positive m and b, σ/(4π) at k² = 0 equals (1/b + 1/m)², the square of the scattering length. -/
theorem zero_energy_cross_section_eq_scattering_length_sq (m b : ℝ) (hm : 0 < m) (hb : 0 < b) (hne : (0 + m ^ 2) * (0 + b ^ 2) ≠ 0) :
    (m + b) ^ 2 / ((0 + m ^ 2) * (0 + b ^ 2)) = (1 / b + 1 / m) ^ 2 := by
  field_simp
  ring

/-- For positive m and b, the derivative of the cross section with respect to t = k² at t = 0, divided by the cross section there, is −(1/m² + 1/b²). -/
theorem cross_section_log_derivative_at_zero_energy (m b : ℝ) (hm : 0 < m) (hb : 0 < b) (hne : (m + b) ^ 2 / ((0 + m ^ 2) * (0 + b ^ 2)) ≠ 0)
    (hne1 : (0 + m ^ 2) * (0 + b ^ 2) ≠ 0) :
    deriv (fun t ↦ (m + b) ^ 2 / ((t + m ^ 2) * (t + b ^ 2))) 0 / ((m + b) ^ 2 / ((0 + m ^ 2) * (0 + b ^ 2))) = -(1 / m ^ 2 + 1 / b ^ 2) := by
  have hder : HasDerivAt (fun t ↦ (m + b) ^ 2 / ((t + m ^ 2) * (t + b ^ 2))) _ 0 :=
    (hasDerivAt_const _ ((m + b) ^ 2)).fun_div (((hasDerivAt_id' _).add_const (m ^ 2)).fun_mul ((hasDerivAt_id' _).add_const (b ^ 2))) (by positivity)
  rw [hder.deriv]
  field_simp
  ring

/-- For positive m and b, σ/(4π) at k² = mb equals 1/(mb), which is the unitarity bound 1/k² at that wave number. -/
theorem cross_section_eq_unitarity_bound_at_geometric_mean (m b : ℝ) (hm : 0 < m) (hb : 0 < b) :
    (m + b) ^ 2 / ((m * b + m ^ 2) * (m * b + b ^ 2)) = 1 / (m * b) := by
  field_simp
  ring

/-- For a positive coupling w ≠ 1, the ratio a/r = w²/(2(w − 1)) of scattering length to effective range satisfies a/r − 2 = (w − 2)²/(2(w − 1)). -/
theorem scattering_length_to_effective_range_ratio_sub_two (w : ℝ) (hw : 0 < w) (hne : 2 * (w - 1) ≠ 0) :
    w ^ 2 / (2 * (w - 1)) - 2 = (w - 2) ^ 2 / (2 * (w - 1)) := by
  grind

end CrossSectionAndScatteringLengthOf
